import Mathlib

/-!
# Saturation current of a transistor with velocity saturation

An n-channel transistor (channel length L, width W, gate capacitance per area C_ox, source grounded) discharges a capacitor. Its gate voltage exceeds the threshold by V_o > 0. Assume a gradual channel, drift current, no body effect, and a current that follows the voltages instantaneously. The carrier speed in a field E is μE/(1 + E/E_c), with constant mobility μ, saturation velocity v_s and E_c = v_s/μ.

In the theorems, x = V_o/(E_c·L) measures velocity saturation, and y = V_D/V_o is the reduced drain voltage, V_D being the drain voltage. Up to its peak, the current is I = (WμC_ox·V_o²/L)·f(y), with reduced current f(y) = (y − y²/2)/(1 + xy). The peak condition dI/dy = 0 reads y + xy²/2 = 1, and the peak value is the saturation current. The comments abbreviate s = √(1 + 2x) and y_s = 2/(1 + s).
-/

open Real

namespace SaturationCurrentOfATransistorWith

/-- For x > 0, the reduced drain voltage y_s = 2/(1 + √(1 + 2x)) satisfies y_s + x·y_s²/2 = 1, the condition for the current to peak. -/
theorem saturation_voltage_satisfies_peak_condition (x : ℝ) (hx : 0 < x) :
    2 / (1 + √(1 + 2 * x)) + x * (2 / (1 + √(1 + 2 * x))) ^ 2 / 2 = 1 := by
  grind

/-- For x > 0, the reduced current (y − y²/2)/(1 + xy) at y = y_s equals y_s²/2. -/
theorem reduced_current_at_saturation_voltage (x : ℝ) (hx : 0 < x) :
    (2 / (1 + √(1 + 2 * x)) - (2 / (1 + √(1 + 2 * x))) ^ 2 / 2) / (1 + x * (2 / (1 + √(1 + 2 * x)))) = (2 / (1 + √(1 + 2 * x))) ^ 2 / 2 := by
  grind

/-- For x > 0, the quantity x·y_s²/2, which is the saturation current in units of W·C_ox·V_o·v_s, equals (s − 1)/(s + 1). -/
theorem saturation_current_in_velocity_saturated_units (x : ℝ) (hx : 0 < x) :
    x * (2 / (1 + √(1 + 2 * x))) ^ 2 / 2 = (√(1 + 2 * x) - 1) / (√(1 + 2 * x) + 1) := by
  grind

/-- For x > 0 and y > 0 with y ≠ 2, the reciprocal of the reduced current splits into the partial fractions 1/y + (1 + 2x)/(2 − y). -/
theorem reciprocal_reduced_current_partial_fractions (x y : ℝ) (hx : 0 < x) (hy : 0 < y) (hne : y - y ^ 2 / 2 ≠ 0) (hne1 : 2 - y ≠ 0) :
    (1 + x * y) / (y - y ^ 2 / 2) = 1 / y + (1 + 2 * x) / (2 - y) := by
  field_simp
  ring

end SaturationCurrentOfATransistorWith
